import Mathlib

/-!
# Hall coefficient of a p-type semiconductor with a sign reversal

Holes and electrons, of densities p and n, conduct in a p-type semiconductor at low magnetic field, with Hall factors of one. The net acceptors, of density N, are fully ionized: p = n + N. Here x = n/N, and b is the electron mobility divided by the hole mobility, independent of temperature. The Hall coefficient R, positive for holes, is taken relative to 1/(eN). The carriers are nondegenerate, with np = A·T³·exp(−E₀/(kT)) and constant A and E₀. R changes sign at temperature t1 and has its minimum at t2, where its relative value is −u.

The last theorem concerns a different case: electrons of fixed total density Nₑ are shared between a band and an impurity band of lower mobility. There 1 + u is the maximum of |R| relative to 1/(eNₑ).
-/

open Real

namespace HallCoefficientOfAPType

/-- The relative Hall coefficient of holes and electrons in parallel, with p = n + N inserted, equals (1 − (b² − 1)x) / (1 + (b + 1)x)². -/
theorem relative_hall_coefficient_in_terms_of_electron_density (b x : ℝ) (hb : 0 < b) (hx : 0 < x) :
    (1 + x - b ^ 2 * x) / (1 + x + b * x) ^ 2 = (1 - (b ^ 2 - 1) * x) / (1 + (b + 1) * x) ^ 2 := by
  ring

/-- The derivative of the relative Hall coefficient with respect to x, at fixed b, is (b + 1)²((b − 1)x − 1) / (1 + (b + 1)x)³. -/
theorem deriv_relative_hall_coefficient (b x : ℝ) (hb : 0 < b) (hx : 0 < x) :
    deriv (fun x ↦ (1 + x - b ^ 2 * x) / (1 + x + b * x) ^ 2) x = (b + 1) ^ 2 * ((b - 1) * x - 1) / (1 + (b + 1) * x) ^ 3 := by
  have hder : HasDerivAt (fun x ↦ (1 + x - b ^ 2 * x) / (1 + x + b * x) ^ 2) _ x :=
    (((hasDerivAt_id' _).const_add 1).fun_sub ((hasDerivAt_id' _).const_mul (b ^ 2))).fun_div ((((hasDerivAt_id' _).const_add 1).fun_add ((hasDerivAt_id' _).const_mul b)).fun_pow 2) (by positivity)
  rw [hder.deriv]
  field_simp
  ring

/-- At the electron density n = N/(b − 1), the relative Hall coefficient is −(b − 1)²/(4b). -/
theorem relative_hall_coefficient_at_inverse_b_sub_one (b : ℝ) (hb : 0 < b) (hne : (1 + 1 / (b - 1) + b * (1 / (b - 1))) ^ 2 ≠ 0)
    (hne1 : b - 1 ≠ 0) :
    (1 + 1 / (b - 1) - b ^ 2 * (1 / (b - 1))) / (1 + 1 / (b - 1) + b * (1 / (b - 1))) ^ 2 = (-(b - 1) ^ 2) / (4 * b) := by
  grind

/-- If the magnitude of the relative Hall coefficient at the minimum is written as (b − 1)²/(4b), then this magnitude divided by one plus itself equals ((b − 1)/(b + 1))². -/
theorem hall_minimum_ratio_over_one_add_ratio (b : ℝ) (hb : 0 < b) (hne : 1 + (b - 1) ^ 2 / (4 * b) ≠ 0) :
    (b - 1) ^ 2 / (4 * b) / (1 + (b - 1) ^ 2 / (4 * b)) = ((b - 1) / (b + 1)) ^ 2 := by
  field_simp
  ring

/-- Let E₀/k be given by the formula (ln(4(1 + u)) − 3 ln(t2/t1)) / (1/t1 − 1/t2). Its derivative with respect to the reversal temperature t1, at fixed u and t2, is (3/t1 + (E₀/k)/t1²) / (1/t1 − 1/t2). -/
theorem deriv_gap_parameter_wrt_reversal_temperature (u t1 t2 : ℝ) (hu : 0 < u) (ht1 : 0 < t1) (ht2 : 0 < t2) (hne : 1 / t1 - 1 / t2 ≠ 0) :
    deriv (fun t1 ↦ (log (4 * (1 + u)) - 3 * log (t2 / t1)) / (1 / t1 - 1 / t2)) t1 = (3 / t1 + (log (4 * (1 + u)) - 3 * log (t2 / t1)) / (1 / t1 - 1 / t2) / t1 ^ 2) / (1 / t1 - 1 / t2) := by
  have hder : HasDerivAt (fun t1 ↦ (log (4 * (1 + u)) - 3 * log (t2 / t1)) / (1 / t1 - 1 / t2)) _ t1 :=
    (((((hasDerivAt_const _ t2).fun_div (hasDerivAt_id' _) (by positivity)).log (by positivity)).const_mul 3).const_sub (log (4 * (1 + u)))).fun_div (((hasDerivAt_const _ 1).fun_div (hasDerivAt_id' _) (by positivity)).sub_const (1 / t2)) hne
  rw [hder.deriv]
  grind

/-- For the two electron channels, let the ratio of band mobility to impurity-band mobility be given by (√u + √(1 + u))². The derivative of its logarithm with respect to the logarithm of the maximum 1 + u equals the mobility ratio plus one, divided by the mobility ratio minus one. -/
theorem log_sensitivity_of_mobility_ratio_two_electron_channels (u : ℝ) (hu : 0 < u) (hne : (√u + √(1 + u)) ^ 2 - 1 ≠ 0) :
    (1 + u) * deriv (fun u ↦ log ((√u + √(1 + u)) ^ 2)) u = ((√u + √(1 + u)) ^ 2 + 1) / ((√u + √(1 + u)) ^ 2 - 1) := by
  have hder : HasDerivAt (fun u ↦ log ((√u + √(1 + u)) ^ 2)) _ u :=
    ((((hasDerivAt_id' _).sqrt (by positivity)).fun_add (((hasDerivAt_id' _).const_add 1).sqrt (by positivity))).fun_pow 2).log (by positivity)
  rw [hder.deriv]
  grind

end HallCoefficientOfAPType
